import Mathlib

/-!
# Critical thickness for the crystallisation of a confined layer, and the effect of common measurement errors

An amorphous layer between two barriers crystallises completely at fixed temperature, pressure and area. Its two identical planar interfaces have thickness-independent free energies per area, gA (amorphous) or gC (crystalline); gs denotes gC − gA. No material crosses them, strain and grain boundaries are absent, and the barriers' unchanged contribution is omitted.

For the amorphous phase, x is the thickness, and vA and mA are the volume and Gibbs energy per formula unit. Gs is the bulk free energy released per amorphous volume, so the crystal has mA − Gs·vA per formula unit.

With errors common to all measurements, x is recorded as (1+ep)·x + t0, and the free-energy change per area y as (1+et)·y + q0. The variable t multiplies the scale errors ep, et and offsets t0, q0 together. The theorems' parameters are assumed positive.
-/

open Real

namespace CriticalThicknessForTheCrystallisationOf

/-- For a layer of thickness x, with x/vA formula units per area, the Gibbs energy per area of the crystalline state minus that of the amorphous state is 2(gC − gA) − Gs·x. -/
theorem crystallisation_free_energy_change_linear_in_thickness (x Gs gA gC vA mA : ℝ) (hx : 0 < x) (hGs : 0 < Gs) (hgA : 0 < gA) (hgC : 0 < gC)
    (hvA : 0 < vA) (hmA : 0 < mA) :
    x / vA * (mA - Gs * vA) + 2 * gC - (x / vA * mA + 2 * gA) = 2 * (gC - gA) - Gs * x := by
  field_simp
  ring

/-- With the thickness set to the critical value 2(gC − gA)/Gs, the crystalline and amorphous states have equal Gibbs energies per area. -/
theorem free_energies_equal_at_critical_thickness (Gs gA gC vA mA : ℝ) (hGs : 0 < Gs) (hgA : 0 < gA) (hgC : 0 < gC) (hvA : 0 < vA)
    (hmA : 0 < mA) :
    2 * (gC - gA) / Gs / vA * (mA - Gs * vA) + 2 * gC = 2 * (gC - gA) / Gs / vA * mA + 2 * gA := by
  field_simp
  ring

/-- The recorded free-energy change (1+et)(2·gs − Gs·x) + q0 equals 2·gs′ − Gs′·x′, a straight line in the recorded thickness x′ = (1+ep)·x + t0. Its apparent parameters are Gs′ = Gs·(1+et)/(1+ep) and gs′ = (1+et)(gs + Gs·t0/(2(1+ep))) + q0/2. -/
theorem common_errors_preserve_straight_line (x Gs gs ep et t0 q0 : ℝ) (hx : 0 < x) (hGs : 0 < Gs) (hgs : 0 < gs) (hep : 0 < ep)
    (het : 0 < et) (ht0 : 0 < t0) (hq0 : 0 < q0) :
    2 * ((1 + et) * (gs + Gs * t0 / (2 * (1 + ep))) + q0 / 2) - (1 + et) / (1 + ep) * Gs * ((1 + ep) * x + t0) = (1 + et) * (2 * gs - Gs * x) + q0 := by
  field_simp
  ring

/-- With both scale errors multiplied by t, the apparent bulk free energy released per volume has derivative (et − ep)·Gs with respect to t at t = 0. -/
theorem first_order_shift_of_bulk_free_energy (Gs ep et : ℝ) (hGs : 0 < Gs) (hep : 0 < ep) (het : 0 < et) (hne : 1 + 0 * ep ≠ 0) :
    deriv (fun t ↦ (1 + t * et) / (1 + t * ep) * Gs) 0 = (et - ep) * Gs := by
  have hder : HasDerivAt (fun t ↦ (1 + t * et) / (1 + t * ep) * Gs) _ 0 :=
    ((((hasDerivAt_id' _).mul_const et).const_add 1).fun_div (((hasDerivAt_id' _).mul_const ep).const_add 1) (by positivity)).mul_const Gs
  rw [hder.deriv]
  ring

/-- With both scale errors and both offsets multiplied by t, the apparent difference between the crystalline and amorphous interface energies has derivative et·gs + (Gs·t0 + q0)/2 with respect to t at t = 0. -/
theorem first_order_shift_of_interface_energy_difference (Gs gs ep et t0 q0 : ℝ) (hGs : 0 < Gs) (hgs : 0 < gs) (hep : 0 < ep) (het : 0 < et)
    (ht0 : 0 < t0) (hq0 : 0 < q0) (hne : 2 * (1 + 0 * ep) ≠ 0) :
    deriv (fun t ↦ (1 + t * et) * (gs + Gs * t * t0 / (2 * (1 + t * ep))) + t * q0 / 2) 0 = et * gs + (Gs * t0 + q0) / 2 := by
  have hder : HasDerivAt (fun t ↦ (1 + t * et) * (gs + Gs * t * t0 / (2 * (1 + t * ep))) + t * q0 / 2) _ 0 :=
    ((((hasDerivAt_id' _).mul_const et).const_add 1).fun_mul (((((hasDerivAt_id' _).const_mul Gs).mul_const t0).fun_div ((((hasDerivAt_id' _).mul_const ep).const_add 1).const_mul 2) (by positivity)).const_add gs)).fun_add (((hasDerivAt_id' _).mul_const q0).div_const 2)
  rw [hder.deriv]
  ring

end CriticalThicknessForTheCrystallisationOf
